import Mathlib

/-!
# Elastic energy and chemical potential of a biaxially strained cubic metal film

A substrate holds a linearly elastic cubic metal crystal film at equal in-plane strain ee (tension positive), without slip. Its top face bears only gas pressure. Strains and stresses are counted from the hydrostatic standard state. A11, A12, A44 are the stiffnesses C₁₁, C₁₂, C₄₄, taken positive. In cube axes, the elastic energy density is
w = ½C₁₁(e₁₁²+e₂₂²+e₃₃²) + C₁₂(e₁₁e₂₂+e₂₂e₃₃+e₃₃e₁₁) + 2C₄₄(e₁₂²+e₂₃²+e₃₁²).
For (001) films, et is the normal strain. For (111) films, a stretch 3u along the body diagonal adds to an isotropic strain ee. Ym is the biaxial modulus (w = Ym·ee²), Om the standard-state atomic volume, gM the standard chemical potential per atom, and Nn the number of atoms, treated as continuous. When atoms are inserted at fixed film area, Nref is their number at strain ee. Surface and interface energies are independent of Nn.
-/

open Real

namespace ElasticEnergyAndChemicalPotentialOf

/-- For a (001) film with e₁₁ = e₂₂ = ee, e₃₃ = et and no shear, the cubic elastic energy density equals (C₁₁ + C₁₂)·ee² + 2C₁₂·ee·et + ½C₁₁·et². -/
theorem energy_density_001 (ee et A11 A12 : ℝ) (hA11 : 0 < A11) (hA12 : 0 < A12) :
    A11 * (2 * ee ^ 2 + et ^ 2) / 2 + A12 * (ee ^ 2 + 2 * ee * et) = (A11 + A12) * ee ^ 2 + 2 * A12 * ee * et + A11 * et ^ 2 / 2 := by
  ring

/-- At fixed in-plane strain, the derivative of the (001) energy density with respect to the normal strain vanishes at et = −2C₁₂·ee/C₁₁. -/
theorem energy_density_001_stationary_in_normal_strain (ee A11 A12 : ℝ) (hA11 : 0 < A11) (hA12 : 0 < A12) :
    deriv (fun et ↦ (A11 + A12) * ee ^ 2 + 2 * A12 * ee * et + A11 * et ^ 2 / 2) ((-2) * A12 * ee / A11) = 0 := by
  have hder : HasDerivAt (fun et ↦ (A11 + A12) * ee ^ 2 + 2 * A12 * ee * et + A11 * et ^ 2 / 2) _ ((-2) * A12 * ee / A11) :=
    (((hasDerivAt_id' _).const_mul (2 * A12 * ee)).const_add ((A11 + A12) * ee ^ 2)).fun_add ((((hasDerivAt_id' _).fun_pow 2).const_mul A11).div_const 2)
  rw [hder.deriv]
  grind

/-- At the normal strain et = −2C₁₂·ee/C₁₁, the (001) energy density equals Y₀₀₁·ee², with the biaxial modulus Y₀₀₁ = C₁₁ + C₁₂ − 2C₁₂²/C₁₁. -/
theorem biaxial_modulus_001 (ee A11 A12 : ℝ) (hA11 : 0 < A11) (hA12 : 0 < A12) :
    (A11 + A12) * ee ^ 2 + 2 * A12 * ee * ((-2) * A12 * ee / A11) + A11 * ((-2) * A12 * ee / A11) ^ 2 / 2 = (A11 + A12 - 2 * A12 ^ 2 / A11) * ee ^ 2 := by
  field_simp
  ring

/-- At the normal strain et = −2C₁₂·ee/C₁₁, the in-plane stress (C₁₁ + C₁₂)·ee + C₁₂·et of a (001) film equals Y₀₀₁·ee. -/
theorem in_plane_stress_001_eq_modulus_mul_strain (ee A11 A12 : ℝ) (hA11 : 0 < A11) (hA12 : 0 < A12) :
    (A11 + A12) * ee + A12 * ((-2) * A12 * ee / A11) = (A11 + A12 - 2 * A12 ^ 2 / A11) * ee := by
  ring

/-- For a (111) film, with each diagonal strain component ee + u and each off-diagonal component u, the cubic elastic energy density equals (3/2)(C₁₁ + 2C₁₂)(ee + u)² + 6C₄₄·u². -/
theorem energy_density_111 (ee u A11 A12 A44 : ℝ) (hA11 : 0 < A11) (hA12 : 0 < A12) (hA44 : 0 < A44) :
    A11 * 3 * (ee + u) ^ 2 / 2 + A12 * 3 * (ee + u) ^ 2 + 2 * A44 * 3 * u ^ 2 = 3 * (A11 + 2 * A12) * (ee + u) ^ 2 / 2 + 6 * A44 * u ^ 2 := by
  ring

/-- With A = C₁₁ + 2C₁₂, the (111) energy density at u = −A·ee/(A + 4C₄₄) equals Y₁₁₁·ee², with the biaxial modulus Y₁₁₁ = 6A·C₄₄/(A + 4C₄₄). -/
theorem biaxial_modulus_111 (ee A11 A12 A44 : ℝ) (hA11 : 0 < A11) (hA12 : 0 < A12) (hA44 : 0 < A44) :
    3 * (A11 + 2 * A12) * (ee + (-(A11 + 2 * A12)) * ee / (A11 + 2 * A12 + 4 * A44)) ^ 2 / 2 + 6 * A44 * ((-(A11 + 2 * A12)) * ee / (A11 + 2 * A12 + 4 * A44)) ^ 2 = 6 * (A11 + 2 * A12) * A44 * ee ^ 2 / (A11 + 2 * A12 + 4 * A44) := by
  field_simp
  ring

/-- When atoms join or leave at the top face, so that the strain stays fixed, the derivative of the free energy Nn·(gM + Om·Ym·ee²) with respect to the number of atoms is gM + Om·Ym·ee². -/
theorem chemical_potential_for_top_face_exchange (gM ee Nn Om Ym : ℝ) (hNn : 0 < Nn) (hOm : 0 < Om) (hYm : 0 < Ym) :
    deriv (fun Nn ↦ Nn * (gM + Om * Ym * ee ^ 2)) Nn = gM + Om * Ym * ee ^ 2 := by
  have hder : HasDerivAt (fun Nn ↦ Nn * (gM + Om * Ym * ee ^ 2)) _ Nn :=
    (hasDerivAt_id' _).mul_const (gM + Om * Ym * ee ^ 2)
  rw [hder.deriv]
  ring

/-- When atoms are inserted into the existing layers at fixed film area, the strain is taken as (1 + ee)·√(Nref/Nn) − 1. The derivative of the film's elastic energy with respect to Nn at Nn = Nref is then −Om·Ym·ee, minus the atomic volume times the in-plane stress. -/
theorem elastic_energy_derivative_for_insertion_at_fixed_area (ee Nref Om Ym : ℝ) (hNref : 0 < Nref) (hOm : 0 < Om) (hYm : 0 < Ym) :
    deriv (fun Nn ↦ Nn * Om * Ym * ((1 + ee) * √(Nref / Nn) - 1) ^ 2) Nref = (-Om) * Ym * ee := by
  have hder : HasDerivAt (fun Nn ↦ Nn * Om * Ym * ((1 + ee) * √(Nref / Nn) - 1) ^ 2) _ Nref :=
    (((hasDerivAt_id' _).mul_const Om).mul_const Ym).fun_mul ((((((hasDerivAt_const _ Nref).fun_div (hasDerivAt_id' _) (by positivity)).sqrt (by positivity)).const_mul (1 + ee)).sub_const 1).fun_pow 2)
  rw [hder.deriv]
  field_simp
  ring

end ElasticEnergyAndChemicalPotentialOf
